import Mathlib

/-!
# Response of a dielectric-dependent hybrid gap to permittivity and semilocal gap

A global hybrid functional replaces a fraction of semilocal exchange by Fock exchange. For an insulating oxide, matching the long-range exchange to statically screened exchange sets this fraction to 1/ep, where ep is the relative permittivity of the electrons at zero frequency with the nuclei clamped. G0 is the orbital-energy gap at exchange fraction zero. G1 is the gap at exchange fraction one, with semilocal correlation kept, evaluated to first order on the orbitals of fraction zero. With these orbitals fixed, the gap is taken as linear in the fraction, which gives G0 + (G1 − G0)/ep. The symbol dl is a finite increase of ep.
-/

open Real

namespace ResponseOfADielectricDependentHybrid

/-- When the electronic permittivity rises from ep to ep + dl, the exchange fraction 1/ep changes by −dl/(ep (ep + dl)). -/
theorem exchange_fraction_change_for_finite_permittivity_step (ep dl : ℝ) (hep : 0 < ep) (hdl : 0 < dl) :
    1 / (ep + dl) - 1 / ep = (-dl) / (ep * (ep + dl)) := by
  field_simp
  ring

/-- The derivative of the hybrid gap with respect to the electronic permittivity ep, at fixed G0 and G1, is −(G1 − G0)/ep². -/
theorem deriv_gap_wrt_permittivity (ep G0 G1 : ℝ) (hep : 0 < ep) (hG0 : 0 < G0) (hG1 : 0 < G1) :
    deriv (fun ep ↦ G0 + (G1 - G0) / ep) ep = (-(G1 - G0)) / ep ^ 2 := by
  have hder : HasDerivAt (fun ep ↦ G0 + (G1 - G0) / ep) _ ep :=
    ((hasDerivAt_const _ (G1 - G0)).fun_div (hasDerivAt_id' _) (by positivity)).const_add G0
  rw [hder.deriv]
  ring

/-- The derivative of the hybrid gap with respect to the semilocal gap G0, at fixed G1 and ep, is 1 − 1/ep. -/
theorem deriv_gap_wrt_semilocal_gap (ep G0 G1 : ℝ) (hep : 0 < ep) (hG0 : 0 < G0) (hG1 : 0 < G1) :
    deriv (fun G0 ↦ G0 + (G1 - G0) / ep) G0 = 1 - 1 / ep := by
  have hder : HasDerivAt (fun G0 ↦ G0 + (G1 - G0) / ep) _ G0 :=
    (hasDerivAt_id' _).fun_add (((hasDerivAt_id' _).const_sub G1).div_const ep)
  rw [hder.deriv]
  ring

end ResponseOfADielectricDependentHybrid
